import Mathlib

/-!
# Sensitivities in a two-site Hubbard fit to the π pair of a Si(100) dimer

The singlet π pair of a Si(100) dimer is described by a two-site Hubbard model with orthonormal dangling-bond orbitals L, R and hopping element −tx. Gx is the triplet minus singlet energy, and Sx is the overlap of the two generalized valence bond orbitals. The more occupied natural orbital is L cos(θ/2) + R sin(θ/2); both zx and zn denote its polarization cos θ. The smaller natural occupation is nx, and orbital L holds 1 + qx electrons.

Two relations are taken as premises. The model's Schrödinger equation gives tx = Gx·√(1 − zx²)/(2·Sx), and the population of L gives zn = qx/(1 − nx). The theorems compute two partial derivatives used to propagate measurement errors to first order for the buckled dimer, where qx is positive.
-/

open Real

namespace SensitivitiesInATwoSiteHubbard

/-- For positive Gx, Sx and zx and nonzero hopping tx = Gx·√(1 − zx²)/(2·Sx), the derivative of tx with respect to the overlap Sx at fixed Gx and zx, divided by tx, equals −1/Sx. -/
theorem hopping_log_derivative_wrt_overlap (Sx zx Gx tx : ℝ) (hSx : 0 < Sx) (hzx : 0 < zx) (hGx : 0 < Gx) (hne : tx ≠ 0)
    (etx : tx = Gx * √(1 - zx ^ 2) / (2 * Sx)) :
    deriv (fun Sx ↦ Gx * √(1 - zx ^ 2) / (2 * Sx)) Sx / tx = (-1) / Sx := by
  subst etx
  have hder : HasDerivAt (fun Sx ↦ Gx * √(1 - zx ^ 2) / (2 * Sx)) _ Sx :=
    (hasDerivAt_const _ (Gx * √(1 - zx ^ 2))).fun_div ((hasDerivAt_id' _).const_mul 2) (by positivity)
  rw [hder.deriv]
  grind

/-- For positive nx and qx with nx ≠ 1, the derivative of the polarization zn = qx/(1 − nx) with respect to the occupation nx, at fixed number of transferred electrons qx, equals zn/(1 − nx). -/
theorem polarization_derivative_wrt_occupation (nx qx zn : ℝ) (hnx : 0 < nx) (hqx : 0 < qx) (hne : 1 - nx ≠ 0)
    (ezn : zn = qx / (1 - nx)) :
    deriv (fun nx ↦ qx / (1 - nx)) nx = zn / (1 - nx) := by
  subst ezn
  have hder : HasDerivAt (fun nx ↦ qx / (1 - nx)) _ nx :=
    (hasDerivAt_const _ qx).fun_div ((hasDerivAt_id' _).const_sub 1) hne
  rw [hder.deriv]
  field_simp
  ring

end SensitivitiesInATwoSiteHubbard
